import Mathlib

/-!
# Stability algebra for a run-to-run etch controller with a delayed response

An etch controller estimates an offset by an exponentially weighted moving average with weight lam and inverts the model gain matrix G. The linear plant has gain G+E, and a fraction th of its response comes one run late. Each eigenvalue dl of EG⁻¹ gives a characteristic polynomial P(ζ) = ζ(ζ−1) + lam·(1+dl)·[(1−th)ζ+th]. Stability requires all roots inside the unit circle.

For a root ζ = exp(iω) on the circle, with dl possibly complex, put xx = 1−cos ω, qq = 2·th·(1−th) and xo = 1−(1−lam)/(2·lam·th). Then 1−|dl|² = (4·th/lam)·xx·(xo−xx)/(1−qq·xx). For lam > 1/(1+2·th) and lam·th < 1, the smallest such |dl| is the critical radius r, with r² = 1−(4·th/lam)·(xo/[1+√(1−qq·xo)])². These formulas are taken as given. The symbol r2one denotes r² at lam = 1, and z stands for 1/lam.
-/

open Real

namespace StabilityAlgebraForARunTo

/-- For a real eigenvalue dl, the characteristic polynomial has the value P(1) = lam·(1+dl). -/
theorem characteristic_polynomial_at_one (lam th dl : ℝ) (hlam : 0 < lam) (hth : 0 < th) :
    1 * (1 - 1) + lam * (1 + dl) * ((1 - th) * 1 + th) = lam * (1 + dl) := by
  ring

/-- For a real eigenvalue dl, the characteristic polynomial has the value P(−1) = 2 − lam·(1+dl)·(1−2·th). -/
theorem characteristic_polynomial_at_minus_one (lam th dl : ℝ) (hlam : 0 < lam) (hth : 0 < th) :
    (-1) * ((-1) - 1) + lam * (1 + dl) * ((1 - th) * (-1) + th) = 2 - lam * (1 + dl) * (1 - 2 * th) := by
  ring

/-- For a real eigenvalue dl, the characteristic polynomial has the value P(0) = lam·th·(1+dl). -/
theorem characteristic_polynomial_at_zero (lam th dl : ℝ) (hlam : 0 < lam) (hth : 0 < th) :
    0 * (0 - 1) + lam * (1 + dl) * ((1 - th) * 0 + th) = lam * th * (1 + dl) := by
  ring

/-- Where its denominator is nonzero, the frequency-dependent factor xx·(xo−xx)/(1−qq·xx) of 1−|dl|² has the derivative (qq·xx² − 2·xx + xo)/(1−qq·xx)² with respect to xx. -/
theorem derivative_of_frequency_dependent_factor (th xo xx qq : ℝ) (hth : 0 < th) (hxo : 0 < xo) (hxx : 0 < xx)
    (hne : 1 - 2 * th * (1 - th) * xx ≠ 0) (hne1 : (1 - qq * xx) ^ 2 ≠ 0)
    (eqq : qq = 2 * th * (1 - th)) :
    deriv (fun xx ↦ xx * (xo - xx) / (1 - 2 * th * (1 - th) * xx)) xx = (qq * xx ^ 2 - 2 * xx + xo) / (1 - qq * xx) ^ 2 := by
  subst eqq
  have hder : HasDerivAt (fun xx ↦ xx * (xo - xx) / (1 - 2 * th * (1 - th) * xx)) _ xx :=
    ((hasDerivAt_id' _).fun_mul ((hasDerivAt_id' _).const_sub xo)).fun_div (((hasDerivAt_id' _).const_mul (2 * th * (1 - th))).const_sub 1) hne
  rw [hder.deriv]
  ring

/-- The weight-dependent factor z² − (1+2·th−2·th·xx)·z of |dl|²−1 has the derivative 2z − 1 − 2·th + 2·th·xx with respect to the inverse weight z, at fixed xx and th. -/
theorem derivative_of_weight_factor_in_inverse_weight (th xx z : ℝ) (hth : 0 < th) (hxx : 0 < xx) :
    deriv (fun z ↦ z ^ 2 - (1 + 2 * th - 2 * th * xx) * z) z = 2 * z - 1 - 2 * th + 2 * th * xx := by
  have hder : HasDerivAt (fun z ↦ z ^ 2 - (1 + 2 * th - 2 * th * xx) * z) _ z :=
    ((hasDerivAt_id' _).fun_pow 2).fun_sub ((hasDerivAt_id' _).const_mul (1 + 2 * th - 2 * th * xx))
  rw [hder.deriv]
  ring

/-- At the weight lam = 1, the expression for r² reduces to r2one = 1 − 4·th/[1+√(1−qq)]². -/
theorem critical_radius_squared_at_unit_weight (th qq r2one : ℝ) (hth : 0 < th) (hne : (1 + √(1 - qq)) ^ 2 ≠ 0)
    (hne1 : 1 + √(1 - 2 * th * (1 - th) * (1 - (1 - 1) / (2 * 1 * th))) ≠ 0)
    (eqq : qq = 2 * th * (1 - th)) (er2one : r2one = 1 - 4 * th / (1 + √(1 - qq)) ^ 2) :
    1 - 4 * th * ((1 - (1 - 1) / (2 * 1 * th)) / (1 + √(1 - 2 * th * (1 - th) * (1 - (1 - 1) / (2 * 1 * th))))) ^ 2 / 1 = r2one := by
  subst er2one eqq
  field_simp
  ring

/-- With a whole run of delay, th = 1, the expression for r² equals 1 − (3·lam−1)²/(4·lam³). -/
theorem critical_radius_squared_at_full_delay (lam : ℝ) (hlam : 0 < lam)
    (hne : 1 + √(1 - 2 * 1 * (1 - 1) * (1 - (1 - lam) / (2 * lam * 1))) ≠ 0) :
    1 - 4 * 1 * ((1 - (1 - lam) / (2 * lam * 1)) / (1 + √(1 - 2 * 1 * (1 - 1) * (1 - (1 - lam) / (2 * lam * 1))))) ^ 2 / lam = 1 - (3 * lam - 1) ^ 2 / (4 * lam ^ 3) := by
  grind

/-- With a whole run of delay, th = 1, the expression for r² factors as [(1−lam)/lam]²·[1 − 1/(4·lam)]. -/
theorem critical_radius_squared_at_full_delay_factored (lam : ℝ) (hlam : 0 < lam)
    (hne : 1 + √(1 - 2 * 1 * (1 - 1) * (1 - (1 - lam) / (2 * lam * 1))) ≠ 0) :
    1 - 4 * 1 * ((1 - (1 - lam) / (2 * lam * 1)) / (1 + √(1 - 2 * 1 * (1 - 1) * (1 - (1 - lam) / (2 * lam * 1))))) ^ 2 / lam = ((1 - lam) / lam) ^ 2 * (1 - 1 / (4 * lam)) := by
  grind

end StabilityAlgebraForARunTo
